import Mathlib

/-!
# Viscosity of a four-velocity gas and the gradient source term of the Boltzmann equation

A dilute monatomic gas has atomic mass ms and thermal energy kTs = k_BT, written as ms·cs²/2 with cs > 0.

In the four-velocity model, atoms move along ±x and ±y with speed cs, each velocity having equilibrium density f0. The total density is ns, the collision rate coefficient kap, the stress relaxation rate nus, the pressure ps, and the viscosity etas = ps/nus.

For continuous three-dimensional velocities (vx, vy, vz), v2 is the squared speed and Ek the kinetic energy. A local Maxwellian with density n, temperature T and flow u (no z component, zero at the point considered) varies along x only: gn = ∂ₓ ln n, gT = ∂ₓ ln T, gu = ∂ₓuₓ, guy = ∂ₓu_y. The expression for (∂ₜ + vx ∂ₓ) of its logarithm, with time derivatives replaced using the Euler equations, is taken as given.
-/

open Real

namespace ViscosityOfAFourVelocityGas

/-- In the four-velocity gas, with relaxation rate nus = kap·ns and pressure ps = ns·kTs, the viscosity ps/nus equals the thermal energy divided by the collision rate coefficient, kTs/kap. -/
theorem four_velocity_viscosity_eq_thermal_energy_div_rate_coefficient (f0 kap cs ms ns nus kTs ps etas : ℝ) (hf0 : 0 < f0) (hkap : 0 < kap) (hcs : 0 < cs)
    (hms : 0 < ms) (ens : ns = 4 * f0) (enus : nus = kap * ns) (ekTs : kTs = ms * cs ^ 2 / 2)
    (eps : ps = ns * kTs) (eetas : etas = ps / nus) :
    etas = kTs / kap := by
  subst eetas eps ekTs enus ens
  field_simp

/-- In three dimensions, the expression for the streaming derivative of the logarithm of a local Maxwellian, after use of the Euler equations, equals the shear term ms·[(vx² − v2/3)·gu + vx·vy·guy]/kTs plus the temperature-gradient term (ms·v2 − 5·kTs)·vx·gT/(2·kTs). The density gradient gn cancels. -/
theorem maxwellian_streaming_term_eq_shear_plus_heat_terms (cs ms vx vy vz gn gu guy gT v2 Ek kTs : ℝ) (hcs : 0 < cs) (hms : 0 < ms)
    (ev2 : v2 = vx ^ 2 + vy ^ 2 + vz ^ 2) (eEk : Ek = ms * v2 / 2)
    (ekTs : kTs = ms * cs ^ 2 / 2) :
    (-gu) - vx * (gn + gT) - (Ek / kTs - 3 / 2) * (2 / 3) * gu + vx * (gn + ms * (vx * gu + vy * guy) / kTs + (Ek / kTs - 3 / 2) * gT) = (ms * (vx ^ 2 - v2 / 3) * gu + ms * vx * vy * guy) / kTs + (ms * v2 - 5 * kTs) * vx * gT / (2 * kTs) := by
  subst ekTs eEk ev2
  field_simp
  ring

end ViscosityOfAFourVelocityGas
